import Mathlib

/-!
# Self-heating of a Schottky diode by its leakage current

A Schottky diode at constant reverse voltage V is heated by its leakage current and loses heat to the ambient through a constant thermal resistance R. Two leakage laws are considered.

In the exponential law, the current is I₀·exp(θ/Tₛ), where θ is the junction's temperature rise above ambient, I₀ the current at ambient temperature and Tₛ a constant. Here x is θ/Tₛ, and x·exp(−x) is the value of V·I₀·R/Tₛ for which x is a steady state.

In the thermionic law, the current is a·T²·exp(−b/T), where T is the absolute junction temperature, a a positive constant prefactor and b the barrier height divided by Boltzmann's constant. The ambient temperature is t0 and the rise above it is th, so that T = t0 + th. The ratio of rise to current is written without the factor a.
-/

open Real

namespace SelfHeatingOfASchottkyDiode

/-- For the exponential leakage law, the value of V·I₀·R/Tₛ that makes x a steady state, x·exp(−x), has the derivative (1 − x)·exp(−x) with respect to x. -/
theorem deriv_steady_state_load_exponential_law (x : ℝ) (hx : 0 < x) :
    deriv (fun x ↦ x * exp (-x)) x = (1 - x) * exp (-x) := by
  have hder : HasDerivAt (fun x ↦ x * exp (-x)) _ x :=
    (hasDerivAt_id' _).fun_mul (hasDerivAt_id' _).fun_neg.exp
  rw [hder.deriv]
  ring

/-- The logarithm of the thermionic leakage current has the derivative 2/T + b/T² with respect to the junction temperature T. -/
theorem log_slope_thermionic_leakage (a b T : ℝ) (ha : 0 < a) (hb : 0 < b) (hT : 0 < T) :
    deriv (fun T ↦ log (a * T ^ 2 * exp ((-b) / T))) T = 2 / T + b / T ^ 2 := by
  have hder : HasDerivAt (fun T ↦ log (a * T ^ 2 * exp ((-b) / T))) _ T :=
    ((((hasDerivAt_id' _).fun_pow 2).const_mul a).fun_mul ((hasDerivAt_const _ (-b)).fun_div (hasDerivAt_id' _) (by positivity)).exp).log (by positivity)
  rw [hder.deriv]
  field_simp
  ring

/-- For the thermionic law, the logarithm of the ratio of temperature rise to leakage current has the derivative (t0² − b·th − th²)/(th·(t0 + th)²) with respect to the rise th. -/
theorem log_deriv_rise_over_thermionic_leakage (b th t0 : ℝ) (hb : 0 < b) (hth : 0 < th) (ht0 : 0 < t0) :
    deriv (fun th ↦ log (th / ((t0 + th) ^ 2 * exp ((-b) / (t0 + th))))) th = (t0 ^ 2 - b * th - th ^ 2) / (th * (t0 + th) ^ 2) := by
  have hder : HasDerivAt (fun th ↦ log (th / ((t0 + th) ^ 2 * exp ((-b) / (t0 + th))))) _ th :=
    ((hasDerivAt_id' _).fun_div ((((hasDerivAt_id' _).const_add t0).fun_pow 2).fun_mul ((hasDerivAt_const _ (-b)).fun_div ((hasDerivAt_id' _).const_add t0) (by positivity)).exp) (by positivity)).log (by positivity)
  rw [hder.deriv]
  field_simp
  ring

end SelfHeatingOfASchottkyDiode
